import Mathlib

/-!
# Photoabsorption in an isothermal atmosphere: the Chapman layer

A parallel, monochromatic beam enters a plane, isothermal ideal gas in hydrostatic balance and is weakened by absorption alone. Height z is counted upward, and ns is the number density at z = 0. The molecular mass is ms, the gravitational acceleration gs, the Boltzmann constant times temperature kT, and the pressure at z ps. The scale height is Hs = kT/(ms·gs), the absorption cross-section per molecule sg, and the beam's angle from the vertical ch. Fl is the photon flux above the atmosphere and Phi that at z, both per unit area perpendicular to the beam. At z, nz is the number density and qz the number of counted events, such as ionisations, per unit volume and time; et is their mean number per absorbed photon. At u scale heights above the peak of qz, the rate relative to the peak is exp(1 − u − exp(−u)). The distance a from the peak is also in scale heights.
-/

open Real

namespace PhotoabsorptionInAnIsothermalAtmosphereThe

/-- The derivative with respect to height of the exponential pressure profile is −ms·gs·ps/kT, which is minus the weight of the gas per unit volume. -/
theorem exponential_pressure_profile_satisfies_hydrostatic_balance (z ns ms gs kT ps : ℝ) (hns : 0 < ns) (hms : 0 < ms) (hgs : 0 < gs) (hkT : 0 < kT)
    (eps : ps = kT * ns * exp ((-ms) * gs * z / kT)) :
    deriv (fun z ↦ kT * ns * exp ((-ms) * gs * z / kT)) z = (-ms) * gs * ps / kT := by
  subst eps
  have hder : HasDerivAt (fun z ↦ kT * ns * exp ((-ms) * gs * z / kT)) _ z :=
    (((hasDerivAt_id' _).const_mul ((-ms) * gs)).div_const kT).exp.const_mul (kT * ns)
  rw [hder.deriv]
  ring

/-- For the attenuated flux in an exponential density profile, the derivative of the flux with respect to height, times et·cos(ch), equals the event rate qz = et·sg·nz·Phi. -/
theorem event_rate_from_flux_gradient (z Hs ns sg Fl et ch nz Phi qz : ℝ) (hHs : 0 < Hs) (hns : 0 < ns) (hsg : 0 < sg)
    (hFl : 0 < Fl) (het : 0 < et) (hch : 0 < ch) (hne : cos ch ≠ 0)
    (enz : nz = ns * exp ((-z) / Hs)) (ePhi : Phi = Fl * exp ((-sg) * nz * Hs / cos ch))
    (eqz : qz = et * sg * nz * Phi) :
    et * cos ch * deriv (fun z ↦ Fl * exp ((-sg) * (ns * exp ((-z) / Hs)) * Hs / cos ch)) z = qz := by
  subst eqz ePhi enz
  have hder : HasDerivAt (fun z ↦ Fl * exp ((-sg) * (ns * exp ((-z) / Hs)) * Hs / cos ch)) _ z :=
    ((((((hasDerivAt_id' _).fun_neg.div_const Hs).exp.const_mul ns).const_mul (-sg)).mul_const Hs).div_const (cos ch)).exp.const_mul Fl
  rw [hder.deriv]
  field_simp

/-- The value of u + exp(−u) at distance a below the peak minus its value at distance a above the peak equals 2(sinh a − a). -/
theorem layer_exponent_difference_below_and_above_peak (a : ℝ) (ha : 0 < a) :
    (-a) + exp a - (a + exp (-a)) = 2 * (sinh a - a) := by
  simp only [Real.sinh_eq, Real.cosh_eq, Real.tanh_eq_sinh_div_cosh]
  field_simp
  ring

end PhotoabsorptionInAnIsothermalAtmosphereThe
